import Mathlib

/-!
# Nuclear recoil in a planar rotor and the electron pair of a rotating LiH model

Nuclei form a rigid planar rotor with moment of inertia Ir about a fixed axis. Js is the molecule's total angular momentum, Ls the electronic angular momentum (treated here as a real number), and lam its mean.

In a LiH model, two noninteracting electrons, each of mass ms, occupy an isotropic harmonic well of angular frequency w, centred at distance bb from the axis. Their centre of mass has radial position Xs and radial potential energy ms·w²·(Xs − bb)². Without recoil, rotation at angular velocity Js/Ir = s·w, with s < 1, shifts its Gaussian ground state to radial position X = bb/(1 − s²) and tangential momentum P = 2·ms·s·w·X. The Gaussian's tangential momentum variance is ms·hb·w and its radial position variance is hb/(4·ms·w), where hb is ħ.
-/

open Real

namespace NuclearRecoilInAPlanarRotor

/-- The electron–nuclear coupling of the exact factorisation, (Ls − lam)²/(2·Ir) − (Js − lam)(Ls − lam)/Ir, plus the nuclear kinetic energy (Js − lam)²/(2·Ir) equals Js²/(2·Ir) − Js·Ls/Ir plus the recoil term Ls²/(2·Ir). The mean lam cancels. -/
theorem coupling_plus_nuclear_kinetic_energy_independent_of_mean (Ls lam Js Ir : ℝ) (hLs : 0 < Ls) (hlam : 0 < lam) (hJs : 0 < Js) (hIr : 0 < Ir) :
    (Ls - lam) ^ 2 / (2 * Ir) - (Js - lam) * (Ls - lam) / Ir + (Js - lam) ^ 2 / (2 * Ir) = Js ^ 2 / (2 * Ir) - Js * Ls / Ir + Ls ^ 2 / (2 * Ir) := by
  ring

/-- At the shifted radial position X = bb/(1 − s²), the derivative of the pair's potential energy with respect to Xs equals the angular velocity s·w times the tangential momentum P = 2·ms·s·w·bb/(1 − s²). -/
theorem well_slope_at_shifted_centre_eq_angular_velocity_mul_momentum (ms w bb s : ℝ) (hms : 0 < ms) (hw : 0 < w) (hbb : 0 < bb) (hs : 0 < s)
    (hne : 1 - s ^ 2 ≠ 0) :
    deriv (fun Xs ↦ ms * w ^ 2 * (Xs - bb) ^ 2) (bb / (1 - s ^ 2)) = s * w * 2 * ms * s * w * bb / (1 - s ^ 2) := by
  have hder : HasDerivAt (fun Xs ↦ ms * w ^ 2 * (Xs - bb) ^ 2) _ (bb / (1 - s ^ 2)) :=
    (((hasDerivAt_id' _).sub_const bb).fun_pow 2).const_mul (ms * w ^ 2)
  rw [hder.deriv]
  grind

/-- The two contributions to the variance of the pair's angular momentum, X² times the tangential momentum variance and P² times the radial position variance, add up to ms·hb·w·bb²·(1 + s²)/(1 − s²)². -/
theorem angular_momentum_variance_terms_sum (ms w bb hb s : ℝ) (hms : 0 < ms) (hw : 0 < w) (hbb : 0 < bb) (hhb : 0 < hb) (hs : 0 < s)
    (hne : 1 - s ^ 2 ≠ 0) (hne1 : (1 - s ^ 2) ^ 2 ≠ 0) :
    (bb / (1 - s ^ 2)) ^ 2 * ms * hb * w + (2 * ms * s * w * bb / (1 - s ^ 2)) ^ 2 * hb / (4 * ms * w) = ms * hb * w * bb ^ 2 * (1 + s ^ 2) / (1 - s ^ 2) ^ 2 := by
  field_simp
  ring

end NuclearRecoilInAPlanarRotor
